import Mathlib

/-!
# Photon counting and edge roughness in a resist: incident versus absorbed photons

Photons of energy en expose a resist. Blur is modelled as an average over a cube of side r at the top of the film. The dose is linear in position, with value d and image log-slope g at the nominal edge. The edge lies where the cube's photon count crosses a fixed threshold. For a Poisson count of mean N and no other noise, the roughness L (one standard deviation of edge position) obeys, to first order, L² = 1/(N·g²), the count's relative variance divided by g².

The mean number of photons entering the cube is m = d·r²/en. Arrivals are Poisson, and each photon is absorbed independently with probability q. Only absorbed photons cause chemistry, so the correct count is N = q·m; taking N = m is a mistake. The theorems are algebraic steps of the mistaken and the corrected count.
-/

open Real

namespace PhotonCountingAndEdgeRoughnessIn

/-- If the incident count d·r²/en is wrongly used as N in L² = 1/(N·g²), the product L²·r²·d equals en/g², which contains no absorption. -/
theorem incident_count_gives_wrong_roughness_law (r d g en : ℝ) (hr : 0 < r) (hd : 0 < d) (hg : 0 < g) (hen : 0 < en) :
    r ^ 2 * d / (d * r ^ 2 / en * g ^ 2) = en / g ^ 2 := by
  field_simp

/-- The variance term q²·m from fluctuating arrivals and the term q·(1 − q)·m from the chance of absorption add up to q·m, the mean absorbed count. -/
theorem absorbed_count_variance_terms_sum_to_mean (m q : ℝ) (hm : 0 < m) (hq : 0 < q) :
    q ^ 2 * m + q * (1 - q) * m = q * m := by
  ring

/-- The arrival term q²·m alone, divided by the squared mean absorbed count (q·m)², equals 1/m, the relative variance of the incident count, whatever the absorption probability q > 0. -/
theorem arrival_term_alone_gives_incident_relative_variance (m q : ℝ) (hm : 0 < m) (hq : 0 < q) :
    q ^ 2 * m / (q * m) ^ 2 = 1 / m := by
  field_simp

end PhotonCountingAndEdgeRoughnessIn
